import Mathlib

/-!
# Site disorder, density of states and composition change in Nordheim's rule

In a random substitutional alloy A₁₋ₓBₓ, each lattice site holds B with probability x and A with probability 1 − x, independently of the other sites. Both species contribute the same number of conduction electrons, and these occupy a parabolic band. For weak, short-ranged static disorder, Nordheim's rule gives the residual resistivity as C·x(1 − x), where C does not depend on x.

The atomic fraction of B is x, and h is an increase of this fraction. The electron mass in the band is ms, the reduced Planck constant is hb, and the volume per lattice site is vs. The Fermi energy, measured from the band bottom, is en, and zs is the number of conduction electrons per site, both spins together.
-/

open Real

namespace SiteDisorderDensityOfStatesAnd

/-- The occupation of a site, counted as 1 for B and 0 for A, has the variance x(1 − x) about its mean x. -/
theorem site_occupation_variance (x : ℝ) (hx : 0 < x) :
    (1 - x) * (0 - x) ^ 2 + x * (1 - x) ^ 2 = x * (1 - x) := by
  ring

/-- In the parabolic band, the derivative of the number of states per site and spin with respect to energy, taken at the Fermi energy, is 3·zs/(4·en). -/
theorem density_of_states_at_fermi_energy (ms hb vs en zs : ℝ) (hms : 0 < ms) (hhb : 0 < hb) (hvs : 0 < vs) (hen : 0 < en)
    (ezs : zs = vs * (√(2 * ms * en)) ^ 3 / (3 * π ^ 2 * hb ^ 3)) :
    deriv (fun en ↦ vs * (√(2 * ms * en)) ^ 3 / (6 * π ^ 2 * hb ^ 3)) en = 3 * zs / (4 * en) := by
  subst ezs
  have hder : HasDerivAt (fun en ↦ vs * (√(2 * ms * en)) ^ 3 / (6 * π ^ 2 * hb ^ 3)) _ en :=
    (((((hasDerivAt_id' _).const_mul (2 * ms)).sqrt (by positivity)).fun_pow 3).const_mul vs).div_const (6 * π ^ 2 * hb ^ 3)
  rw [hder.deriv]
  grind

/-- When the fraction of B rises from x to x + h, the residual resistivity given by Nordheim's rule, divided by C, changes by (1 − 2x)·h − h². -/
theorem resistivity_change_with_composition (x h : ℝ) (hx : 0 < x) (hh : 0 < h) :
    (x + h) * (1 - x - h) - x * (1 - x) = (1 - 2 * x) * h - h ^ 2 := by
  ring

end SiteDisorderDensityOfStatesAnd
